import Mathlib

/-!
# Nested bands and the spin-density-wave instability: nesting, grand potential and density of states

Electrons on a half-filled square lattice (lattice constant 1, hopping t > 0) have band energy −2t(cos kx + cos ky) at wave vector (kx, ky). In mean-field theory, a staggered potential Δ couples states of energies en and −en, separated by the nesting vector, giving levels ±E with E = √(en² + u). Here u = Δ², and T is the temperature (k_B = 1).

A model of chromium has congruent octahedral electron and hole pockets. With κ the sum of the absolute wave-vector components measured from a pocket's centre, the assumed energies are en = z(κ/s − 1) for the electron pocket and its negative for the hole pocket. Here s is the Fermi octahedron's centre-to-vertex distance, z the energy scale, and u the volume per site. Only states with |en| ≤ z/2 are kept.
-/

open Real

namespace NestedBandsAndTheSpinDensity

/-- Shifting the wave vector by (π, π) turns the square-lattice band energy −2t(cos kx + cos ky) into its negative. -/
theorem square_lattice_energy_changes_sign_under_nesting_shift (kx ky t : ℝ) (ht : 0 < t) :
    (-2) * t * (cos (kx + π) + cos (ky + π)) = 2 * t * (cos kx + cos ky) := by
  simp
  ring

/-- For positive T, en and u = Δ², the derivative with respect to u of the grand potential −2T ln(2 cosh(E/2T)) of a coupled pair of states is −tanh(E/2T)/(2E), where E = √(en² + u). -/
theorem pair_grand_potential_derivative_wrt_squared_gap (T en u : ℝ) (hT : 0 < T) (hen : 0 < en) (hu : 0 < u) :
    deriv (fun u ↦ (-2) * T * log (2 * cosh (√(en ^ 2 + u) / (2 * T)))) u = (-tanh (√(en ^ 2 + u) / (2 * T))) / (2 * √(en ^ 2 + u)) := by
  have hder : HasDerivAt (fun u ↦ (-2) * T * log (2 * cosh (√(en ^ 2 + u) / (2 * T)))) _ u :=
    ((((((hasDerivAt_id' _).const_add (en ^ 2)).sqrt (by positivity)).div_const (2 * T)).cosh.const_mul 2).log (by positivity)).const_mul ((-2) * T)
  rw [hder.deriv]
  rw [Real.tanh_eq_sinh_div_cosh]
  field_simp

/-- For positive en, z, s and u, the derivative with respect to en of u·(4/3)·(s(1 + en/z))³/(2π)³ minus that of u·(4/3)·(s(1 − en/z))³/(2π)³ equals u·s³/(π³z)·(1 + en²/z²). Within the model's window en ≤ z/2, the two differentiated expressions count the states per site and spin inside the electron and hole octahedra, and this difference is their combined density of states. -/
theorem octahedral_state_count_derivative_difference (en z s u : ℝ) (hen : 0 < en) (hz : 0 < z) (hs : 0 < s) (hu : 0 < u) :
    deriv (fun en ↦ u * (4 / 3) * (s * (1 + en / z)) ^ 3 / (2 * π) ^ 3) en - deriv (fun en ↦ u * (4 / 3) * (s * (1 - en / z)) ^ 3 / (2 * π) ^ 3) en = u * s ^ 3 / (π ^ 3 * z) * (1 + en ^ 2 / z ^ 2) := by
  have hder1 : HasDerivAt (fun en ↦ u * (4 / 3) * (s * (1 + en / z)) ^ 3 / (2 * π) ^ 3) _ en :=
    ((((((hasDerivAt_id' _).div_const z).const_add 1).const_mul s).fun_pow 3).const_mul (u * (4 / 3))).div_const ((2 * π) ^ 3)
  have hder2 : HasDerivAt (fun en ↦ u * (4 / 3) * (s * (1 - en / z)) ^ 3 / (2 * π) ^ 3) _ en :=
    ((((((hasDerivAt_id' _).div_const z).const_sub 1).const_mul s).fun_pow 3).const_mul (u * (4 / 3))).div_const ((2 * π) ^ 3)
  rw [hder1.deriv, hder2.deriv]
  ring

end NestedBandsAndTheSpinDensity
